import Mathlib

/-!
# Shaking of a 1s electron by a sudden change of nuclear charge

A nonrelativistic electron occupies the 1s state of a fixed point nucleus whose charge number changes instantaneously from Z to Zp. This change is the sole perturbation, and eps = (Zp − Z)/Z is its relative size. Atomic units are used, and r is the distance from the nucleus.

The following expressions are taken as given. The initial radial function is R₀ = 2(√Z)³·exp(−Zr), with energy −Z²/2 and ⟨1/r⟩ = Z. The wave function has no time to change, so the mean energy afterwards is −Z²/2 − Z(Zp − Z), while the new ground state has energy −Zp²/2. The squared overlap of the old and new 1s states is 64(1 + eps)³/(2 + eps)⁶. Psh is the total shake probability: the probability of finding the electron in a higher bound state or in the continuum.
-/

open Real

namespace ShakingOfASElectronBy

/-- For an increase of the nuclear charge (eps > 0), one minus the squared 1s overlap 64(1 + eps)³/(2 + eps)⁶ equals the total shake probability written as Psh = 1 − [1 − (eps/(2 + eps))²]³. -/
theorem one_minus_squared_overlap_eq_shake_probability (eps Psh : ℝ) (heps : 0 < eps) (ePsh : Psh = 1 - (1 - (eps / (2 + eps)) ^ 2) ^ 3) :
    1 - 64 * (1 + eps) ^ 3 / (2 + eps) ^ 6 = Psh := by
  subst ePsh
  field_simp
  ring

/-- For positive r and Z, the 1s radial function R₀ = 2(√Z)³·exp(−Zr) satisfies Z·∂R₀/∂Z = (3/2 − Zr)·R₀, the derivative being taken at fixed r. -/
theorem charge_derivative_of_1s_radial_function (r Z : ℝ) (hr : 0 < r) (hZ : 0 < Z) :
    Z * deriv (fun Z ↦ 2 * (√Z) ^ 3 * exp ((-Z) * r)) Z = (3 / 2 - Z * r) * 2 * (√Z) ^ 3 * exp ((-Z) * r) := by
  have hder : HasDerivAt (fun Z ↦ 2 * (√Z) ^ 3 * exp ((-Z) * r)) _ Z :=
    ((((hasDerivAt_id' _).sqrt (by positivity)).fun_pow 3).const_mul 2).fun_mul ((hasDerivAt_id' _).fun_neg.mul_const r).exp
  rw [hder.deriv]
  grind

/-- The mean energy after the change, −Z²/2 − Z(Zp − Z), minus the new ground-state energy −Zp²/2 equals (Zp − Z)²/2. -/
theorem mean_energy_excess_eq_half_squared_charge_change (Z Zp : ℝ) (hZ : 0 < Z) (hZp : 0 < Zp) :
    (-Z ^ 2) / 2 - Z * (Zp - Z) + Zp ^ 2 / 2 = (Zp - Z) ^ 2 / 2 := by
  ring

end ShakingOfASElectronBy
